import Mathlib

/-!
# Frenkel-pair saturation in ion-implanted silicon carbide

Nitrogen implantation into cold, initially undamaged 4H-SiC creates Frenkel pairs, each an interstitial and a vacancy. The defects are taken as immobile. A new defect lands uniformly at random and recombines at once if it falls within the recombination volume vs of an old defect of the opposite kind. Volumes around defects of the same kind do not overlap, and p is the fraction of the slab that each kind covers. Fs is the ion fluence, ns the number of Frenkel pairs per volume, and Ps the constant number of pairs produced per volume and unit fluence, before recombination with older damage. Two readings of the pair density, x at some fluence and y at twice that fluence, give the saturation density x²/(2x − y) in this model.
-/

open Real

namespace FrenkelPairSaturationInIonImplanted

/-- If a new pair changes the pair count by +1, 0 or −1 with probabilities (1 − p)², 2p(1 − p) and p², the mean change is 1 − 2p. -/
theorem mean_pair_change_of_independent_landings (p : ℝ) (hp : 0 < p) :
    (1 - p) ^ 2 * 1 + 2 * p * (1 - p) * 0 + p ^ 2 * (-1) = 1 - 2 * p := by
  ring

/-- The pair density ns = (1 − exp(−2·vs·Ps·Fs))/(2·vs) has the derivative Ps·(1 − 2·vs·ns) with respect to the fluence Fs. -/
theorem pair_density_satisfies_rate_equation (vs Ps Fs ns : ℝ) (hvs : 0 < vs) (hPs : 0 < Ps) (hFs : 0 < Fs)
    (ens : ns = (1 - exp ((-2) * vs * Ps * Fs)) / (2 * vs)) :
    deriv (fun Fs ↦ (1 - exp ((-2) * vs * Ps * Fs)) / (2 * vs)) Fs = Ps * (1 - 2 * vs * ns) := by
  subst ens
  have hder : HasDerivAt (fun Fs ↦ (1 - exp ((-2) * vs * Ps * Fs)) / (2 * vs)) _ Fs :=
    (((hasDerivAt_id' _).const_mul ((-2) * vs * Ps)).exp.const_sub 1).div_const (2 * vs)
  rw [hder.deriv]
  field_simp
  ring

/-- With the first reading x held fixed, the logarithmic derivative of the saturation density x²/(2x − y) with respect to ln y is y/(2x − y). -/
theorem saturation_density_sensitivity_to_second_reading (x y : ℝ) (hx : 0 < x) (hy : 0 < y) (hne : 2 * x - y ≠ 0) :
    y * deriv (fun y ↦ log (x ^ 2 / (2 * x - y))) y = y / (2 * x - y) := by
  have hder : HasDerivAt (fun y ↦ log (x ^ 2 / (2 * x - y))) _ y :=
    ((hasDerivAt_const _ (x ^ 2)).fun_div ((hasDerivAt_id' _).const_sub (2 * x)) hne).log (by positivity)
  rw [hder.deriv]
  field_simp
  ring

end FrenkelPairSaturationInIonImplanted
